import Mathlib

/-!
# Mean exit time of a dimer flickering between two orientations

An adsorbed dimer jumps between orientations A and B, which form a superbasin, until it leaves the pair. The jumps are a Markov process with constant rates: a for A → B, b for B → A, and eA and eB for exit from A and from B. Here all four rates are positive. The probabilities p of being in A and B before exit obey dp/dt = −Kp, where K has rows (a + eA, −b) and (−a, b + eB). Its trace is a + b + eA + eB, and its determinant is Ds = a·eB + b·eA + eA·eB. The mean exit time for a start in A, TAs = (a + b + eB)/Ds, follows from this master equation and is taken as given. The rate ks = (b·eA + a·eB)/(a + b) averages the exit rates with the stationary weights of the pair without exits.
-/

open Real

namespace MeanExitTimeOfADimer

/-- The discriminant of the characteristic equation of the rate matrix K, its squared trace minus 4·Ds, equals (a + eA − b − eB)² + 4ab. -/
theorem rate_matrix_discriminant_eq (a b eA eB Ds : ℝ) (ha : 0 < a) (hb : 0 < b) (heA : 0 < eA) (heB : 0 < eB)
    (eDs : Ds = a * eB + b * eA + eA * eB) :
    (a + b + eA + eB) ^ 2 - 4 * Ds = (a + eA - b - eB) ^ 2 + 4 * a * b := by
  subst eDs
  ring

/-- The relative deviation ks·TAs − 1 of the mean exit time for a start in A from the inverse equilibrium-weighted exit rate 1/ks equals a·eB·(eB − eA)/(Ds·(a + b)). -/
theorem relative_deviation_of_mean_exit_time_from_inverse_weighted_rate (a b eA eB Ds TAs ks : ℝ) (ha : 0 < a) (hb : 0 < b) (heA : 0 < eA) (heB : 0 < eB)
    (eDs : Ds = a * eB + b * eA + eA * eB) (eTAs : TAs = (a + b + eB) / Ds)
    (eks : ks = (b * eA + a * eB) / (a + b)) :
    ks * TAs - 1 = a * eB * (eB - eA) / (Ds * (a + b)) := by
  subst eks eTAs eDs
  field_simp
  ring

end MeanExitTimeOfADimer
